import Mathlib

/-!
# Plane strains of the Flamant displacement field under a line force

The elastic interaction of surface steps follows from the response of an isotropic half-space to a line force, in linear elasticity and plane strain. Fl is the force per length, Es Young's modulus, v Poisson's ratio, r the distance from the load and t the polar angle from the force direction. The theorems take all five positive.

With Cc = 2·Fl·(1 − v²)/(π·Es) and Bb = 2·Fl·v·(1 + v)/(π·Es), the radial and angular displacements are taken as

ur = −Cc·cos t·ln r − ½(Cc − Bb)·t·sin t,

uθ = Cc·sin t·ln r + ½(Cc + Bb)·sin t − ½(Cc − Bb)·t·cos t.

Inside the derivatives they are written out in full. The theorems compare their normal strains with those that Hooke's law gives for the purely radial Flamant stress σrr = −2·Fl·cos t/(π·r).
-/

open Real

namespace PlaneStrainsOfTheFlamantDisplacement

/-- The radial strain ∂ur/∂r at fixed angle t equals −2·Fl·(1 − v²)·cos t/(π·Es·r), which is (1 − v²)·σrr/Es. -/
theorem radial_strain_of_flamant_displacement (r t Fl Es v : ℝ) (hr : 0 < r) (ht : 0 < t) (hFl : 0 < Fl) (hEs : 0 < Es) (hv : 0 < v) :
    deriv (fun r ↦ (-(2 * Fl * (1 - v ^ 2) / (π * Es))) * cos t * log r - (2 * Fl * (1 - v ^ 2) / (π * Es) - 2 * Fl * v * (1 + v) / (π * Es)) * t * sin t / 2) r = (-(1 - v ^ 2)) * 2 * Fl * cos t / (Es * π * r) := by
  have hder : HasDerivAt (fun r ↦ (-(2 * Fl * (1 - v ^ 2) / (π * Es))) * cos t * log r - (2 * Fl * (1 - v ^ 2) / (π * Es) - 2 * Fl * v * (1 + v) / (π * Es)) * t * sin t / 2) _ r :=
    (((hasDerivAt_id' _).log (by positivity)).const_mul ((-(2 * Fl * (1 - v ^ 2) / (π * Es))) * cos t)).sub_const ((2 * Fl * (1 - v ^ 2) / (π * Es) - 2 * Fl * v * (1 + v) / (π * Es)) * t * sin t / 2)
  rw [hder.deriv]
  ring

/-- The hoop strain ur/r + (1/r)·∂uθ/∂t, with the derivative taken at fixed r, equals 2·Fl·v·(1 + v)·cos t/(π·Es·r), which is −v·(1 + v)·σrr/Es. -/
theorem hoop_strain_of_flamant_displacement (r t Fl Es v Bb Cc ur : ℝ) (hr : 0 < r) (ht : 0 < t) (hFl : 0 < Fl) (hEs : 0 < Es)
    (hv : 0 < v) (eBb : Bb = 2 * Fl * v * (1 + v) / (π * Es))
    (eCc : Cc = 2 * Fl * (1 - v ^ 2) / (π * Es))
    (eur : ur = (-Cc) * cos t * log r - (Cc - Bb) * t * sin t / 2) :
    ur / r + deriv (fun t ↦ 2 * Fl * (1 - v ^ 2) / (π * Es) * sin t * log r + (2 * Fl * (1 - v ^ 2) / (π * Es) + 2 * Fl * v * (1 + v) / (π * Es)) * sin t / 2 - (2 * Fl * (1 - v ^ 2) / (π * Es) - 2 * Fl * v * (1 + v) / (π * Es)) * t * cos t / 2) t / r = v * (1 + v) * 2 * Fl * cos t / (Es * π * r) := by
  subst eur eCc eBb
  have hder : HasDerivAt (fun t ↦ 2 * Fl * (1 - v ^ 2) / (π * Es) * sin t * log r + (2 * Fl * (1 - v ^ 2) / (π * Es) + 2 * Fl * v * (1 + v) / (π * Es)) * sin t / 2 - (2 * Fl * (1 - v ^ 2) / (π * Es) - 2 * Fl * v * (1 + v) / (π * Es)) * t * cos t / 2) _ t :=
    ((((hasDerivAt_id' _).sin.const_mul (2 * Fl * (1 - v ^ 2) / (π * Es))).mul_const (log r)).fun_add (((hasDerivAt_id' _).sin.const_mul (2 * Fl * (1 - v ^ 2) / (π * Es) + 2 * Fl * v * (1 + v) / (π * Es))).div_const 2)).fun_sub ((((hasDerivAt_id' _).const_mul (2 * Fl * (1 - v ^ 2) / (π * Es) - 2 * Fl * v * (1 + v) / (π * Es))).fun_mul (hasDerivAt_id' _).cos).div_const 2)
  rw [hder.deriv]
  ring

end PlaneStrainsOfTheFlamantDisplacement
